import Mathlib

/-!
# Iron shared between a silicon wafer and a liquid Al–Si layer

Iron is distributed between a silicon wafer (phase 1) and a liquid Al–Si layer (phase 2) at equilibrium. The model takes one site in each phase, each holding at most one iron atom, in contact with an iron reservoir of chemical potential μ at temperature T. Here lam = exp(μ/(k_B T)), a1 = exp(−g₁/(k_B T)) and a2 = exp(−g₂/(k_B T)), where g₁ and g₂ are the constant free energies of putting an iron atom on a given site of the wafer and of the layer, counted from the same reference as μ. The empty pair has weight 1, iron in the wafer only lam·a1, iron in the layer only lam·a2, and iron on both sites lam²·a1·a2. The mean occupancy of a site is a1 or a2, respectively, times the derivative of the logarithm of the sum of weights with respect to that same variable.
-/

open Real

namespace IronSharedBetweenASiliconWafer

/-- If the state with iron on both sites is excluded, the ratio of the mean occupancy of the layer site to that of the wafer site is a2/a1. -/
theorem occupancy_ratio_without_double_occupation (lam a1 a2 : ℝ) (hlam : 0 < lam) (ha1 : 0 < a1) (ha2 : 0 < a2)
    (hne : a1 * deriv (fun a1 ↦ log (1 + lam * a1 + lam * a2)) a1 ≠ 0) :
    a2 * deriv (fun a2 ↦ log (1 + lam * a1 + lam * a2)) a2 / (a1 * deriv (fun a1 ↦ log (1 + lam * a1 + lam * a2)) a1) = a2 / a1 := by
  have hder1 : HasDerivAt (fun a2 ↦ log (1 + lam * a1 + lam * a2)) _ a2 :=
    (((hasDerivAt_id' _).const_mul lam).const_add (1 + lam * a1)).log (by positivity)
  have hder2 : HasDerivAt (fun a1 ↦ log (1 + lam * a1 + lam * a2)) _ a1 :=
    ((((hasDerivAt_id' _).const_mul lam).const_add 1).add_const (lam * a2)).log (by positivity)
  rw [hder1.deriv, hder2.deriv]
  field_simp

/-- With all four states of the pair included, the mean occupancy of the wafer site is lam·a1/(1 + lam·a1). -/
theorem wafer_site_occupancy_with_all_four_states (lam a1 a2 : ℝ) (hlam : 0 < lam) (ha1 : 0 < a1) (ha2 : 0 < a2) :
    a1 * deriv (fun a1 ↦ log (1 + lam * a1 + lam * a2 + lam ^ 2 * a1 * a2)) a1 = lam * a1 / (1 + lam * a1) := by
  have hder : HasDerivAt (fun a1 ↦ log (1 + lam * a1 + lam * a2 + lam ^ 2 * a1 * a2)) _ a1 :=
    (((((hasDerivAt_id' _).const_mul lam).const_add 1).add_const (lam * a2)).fun_add (((hasDerivAt_id' _).const_mul (lam ^ 2)).mul_const a2)).log (by positivity)
  rw [hder.deriv]
  field_simp
  ring

/-- With all four states included, the ratio of the layer site's mean occupancy to the wafer site's is a2/a1 times (1 − f₂)/(1 − f₁), where f₁ = lam·a1/(1 + lam·a1) and f₂ = lam·a2/(1 + lam·a2). -/
theorem occupancy_ratio_with_all_four_states (lam a1 a2 : ℝ) (hlam : 0 < lam) (ha1 : 0 < a1) (ha2 : 0 < a2)
    (hne : a1 * deriv (fun a1 ↦ log (1 + lam * a1 + lam * a2 + lam ^ 2 * a1 * a2)) a1 ≠ 0)
    (hne1 : 1 - lam * a1 / (1 + lam * a1) ≠ 0) :
    a2 * deriv (fun a2 ↦ log (1 + lam * a1 + lam * a2 + lam ^ 2 * a1 * a2)) a2 / (a1 * deriv (fun a1 ↦ log (1 + lam * a1 + lam * a2 + lam ^ 2 * a1 * a2)) a1) = a2 / a1 * (1 - lam * a2 / (1 + lam * a2)) / (1 - lam * a1 / (1 + lam * a1)) := by
  have hder1 : HasDerivAt (fun a2 ↦ log (1 + lam * a1 + lam * a2 + lam ^ 2 * a1 * a2)) _ a2 :=
    ((((hasDerivAt_id' _).const_mul lam).const_add (1 + lam * a1)).fun_add ((hasDerivAt_id' _).const_mul (lam ^ 2 * a1))).log (by positivity)
  have hder2 : HasDerivAt (fun a1 ↦ log (1 + lam * a1 + lam * a2 + lam ^ 2 * a1 * a2)) _ a1 :=
    (((((hasDerivAt_id' _).const_mul lam).const_add 1).add_const (lam * a2)).fun_add (((hasDerivAt_id' _).const_mul (lam ^ 2)).mul_const a2)).log (by positivity)
  rw [hder1.deriv, hder2.deriv]
  field_simp
  ring

end IronSharedBetweenASiliconWafer
